import Mathlib

/-!
# Equilibrium freezing of a lead-rich lead–tin alloy

A closed piece of lead–tin alloy freezes at fixed pressure, with uniform liquid and lead-rich solid in equilibrium. Compositions are mass fractions of tin. The alloy has the overall composition cc, or x where the liquidus is curved, and f is the mass fraction that is solid. The solid holds kk times the tin fraction of the liquid, with kk constant and below 1.

The straight liquidus falls from the melting temperature Tₘ of pure lead with slope −sl and ends at the eutectic composition ce. In the composition–temperature diagram, the liquidus, the solidus and the eutectic line bound a two-phase triangle. The curved liquidus is Tₘ − a·C − b·C² at liquid composition C. The pasty range is the temperature of the first solid minus that of the last liquid.
-/

open Real

namespace EquilibriumFreezingOfALeadRich

/-- With the liquid composition cc / (1 − (1 − kk)·f), the tin in the solid and the tin in the liquid add up to the overall tin content cc. -/
theorem liquid_composition_satisfies_tin_balance (f cc kk : ℝ) (hf : 0 < f) (hcc : 0 < cc) (hkk : 0 < kk) (hne : 1 - (1 - kk) * f ≠ 0) :
    f * kk * cc / (1 - (1 - kk) * f) + (1 - f) * cc / (1 - (1 - kk) * f) = cc := by
  grind

/-- For the straight liquidus, the alloy's temperature relative to Tₘ is −sl·cc / (1 − (1 − kk)·f). Its derivative with respect to the solid fraction f is −sl·cc·(1 − kk) / (1 − (1 − kk)·f)². -/
theorem deriv_freezing_temperature_wrt_solid_fraction (f sl cc kk : ℝ) (hf : 0 < f) (hsl : 0 < sl) (hcc : 0 < cc) (hkk : 0 < kk)
    (hne : 1 - (1 - kk) * f ≠ 0) (hne1 : (1 - (1 - kk) * f) ^ 2 ≠ 0) :
    deriv (fun f ↦ (-sl) * cc / (1 - (1 - kk) * f)) f = (-sl) * cc * (1 - kk) / (1 - (1 - kk) * f) ^ 2 := by
  have hder : HasDerivAt (fun f ↦ (-sl) * cc / (1 - (1 - kk) * f)) _ f :=
    (hasDerivAt_const _ ((-sl) * cc)).fun_div (((hasDerivAt_id' _).const_mul (1 - kk)).const_sub 1) hne
  rw [hder.deriv]
  ring

/-- A vertical chord of length sl·ce·(1 − kk) at the composition kk·ce cuts the two-phase triangle into two smaller triangles. Their areas add up to (1 − kk)·sl·ce² / 2. -/
theorem two_phase_triangle_area_from_vertical_cut (sl ce kk : ℝ) (hsl : 0 < sl) (hce : 0 < ce) (hkk : 0 < kk) :
    sl * ce * (1 - kk) * kk * ce / 2 + sl * ce * (1 - kk) * (1 - kk) * ce / 2 = (1 - kk) * sl * ce ^ 2 / 2 := by
  ring

/-- For the curved liquidus and an alloy whose last liquid has the composition x/kk, the derivative of the pasty range with respect to the tin content x is (a + 2·b·x/kk)/kk − (a + 2·b·x). -/
theorem deriv_pasty_range_quadratic_liquidus (x kk a b : ℝ) (hx : 0 < x) (hkk : 0 < kk) (ha : 0 < a) (hb : 0 < b) :
    deriv (fun x ↦ (-(a * x + b * x ^ 2)) + a * x / kk + b * (x / kk) ^ 2) x = (a + 2 * b * x / kk) / kk - (a + 2 * b * x) := by
  have hder : HasDerivAt (fun x ↦ (-(a * x + b * x ^ 2)) + a * x / kk + b * (x / kk) ^ 2) _ x :=
    ((((hasDerivAt_id' _).const_mul a).fun_add (((hasDerivAt_id' _).fun_pow 2).const_mul b)).fun_neg.fun_add (((hasDerivAt_id' _).const_mul a).div_const kk)).fun_add ((((hasDerivAt_id' _).div_const kk).fun_pow 2).const_mul b)
  rw [hder.deriv]
  ring

end EquilibriumFreezingOfALeadRich
